import Mathlib

/-!
# Atom fluxes at the floor of a tungsten recess

In an SF₆–O₂ plasma, F and O atoms enter a cylindrical hole whose floor is tungsten. The flow is steady and molecular, the walls are inert, and there are no sources of atoms inside the hole. An atom entering the opening reaches the floor with probability kk. An atom re-emitted by the floor escapes with the same probability kk and otherwise returns to the floor. The reaction probability per floor impact is ss for a general species, uF for F atoms and uO for O atoms. The transmission law assumed for both species is kk = 1/(1 + z), where z is 3/4 of the hole's depth divided by its diameter.
-/

open Real

namespace AtomFluxesAtTheFloorOf

/-- The ratio of the flux at the floor to the flux entering the opening, kk/(kk + ss − kk·ss), equals 1/(1 + ss·(1/kk − 1)). -/
theorem floor_flux_fraction_eq (kk ss : ℝ) (hkk : 0 < kk) (hss : 0 < ss) (hne : kk + ss - kk * ss ≠ 0)
    (hne1 : 1 + ss * (1 / kk - 1) ≠ 0) :
    kk / (kk + ss - kk * ss) = 1 / (1 + ss * (1 / kk - 1)) := by
  grind

/-- The O/F flux ratio at the floor relative to that at the opening, (1 + uF·z)/(1 + uO·z), has the derivative (uF − uO)/(1 + uO·z)² with respect to z. -/
theorem deriv_relative_flux_ratio (uF uO z : ℝ) (huF : 0 < uF) (huO : 0 < uO) (hz : 0 < z) :
    deriv (fun z ↦ (1 + uF * z) / (1 + uO * z)) z = (uF - uO) / (1 + uO * z) ^ 2 := by
  have hder : HasDerivAt (fun z ↦ (1 + uF * z) / (1 + uO * z)) _ z :=
    (((hasDerivAt_id' _).const_mul uF).const_add 1).fun_div (((hasDerivAt_id' _).const_mul uO).const_add 1) (by positivity)
  rw [hder.deriv]
  ring

end AtomFluxesAtTheFloorOf
